import Mathlib

/-!
# Dill equations for the exposure of a photoresist: depth profiles and absorption

A flat photoresist film is exposed from above, and light travels downward only. The local intensity I falls with depth z at the rate (a·m + b)·I, where m is the unconverted fraction of the photoacid generator. In time, m falls at the rate g·I·m, starting from m = 1 at every depth. Here a is the bleachable and b the non-bleachable absorption coefficient (for natural exponentials), and g is the exposure rate constant, in area per energy; all three are constants. The depth z is measured from the top surface of the resist, and s is the surface dose, the time integral of the intensity just inside that surface. The symbol y is a value of the unconverted fraction m, mb is this fraction in a film with b = 0, and ma is this fraction in a film with a = 0.
-/

open Real

namespace DillEquationsForTheExposureOf

/-- For the function F(y) = a(1 − y) − b ln y, the product of y and the derivative of F with respect to y is −(a y + b). This is the negative of the absorption coefficient at unconverted fraction y. -/
theorem unconverted_fraction_mul_deriv_eq_neg_absorption (a b y : ℝ) (ha : 0 < a) (hb : 0 < b) (hy : 0 < y) :
    y * deriv (fun y ↦ a * (1 - y) - b * log y) y = -(a * y + b) := by
  have hder : HasDerivAt (fun y ↦ a * (1 - y) - b * log y) _ y :=
    (((hasDerivAt_id' _).const_sub 1).const_mul a).fun_sub (((hasDerivAt_id' _).log (by positivity)).const_mul b)
  rw [hder.deriv]
  field_simp
  ring

/-- For b = 0, the derivative of the given unconverted fraction mb with respect to depth, at fixed surface dose, is a · mb · (1 − mb). -/
theorem bleaching_profile_depth_deriv (a g s z mb : ℝ) (ha : 0 < a) (hg : 0 < g) (hs : 0 < s) (hz : 0 < z)
    (hne : 1 + (exp (g * s) - 1) * exp ((-a) * z) ≠ 0)
    (emb : mb = 1 / (1 + (exp (g * s) - 1) * exp ((-a) * z))) :
    deriv (fun z ↦ 1 / (1 + (exp (g * s) - 1) * exp ((-a) * z))) z = a * mb * (1 - mb) := by
  subst emb
  have hder : HasDerivAt (fun z ↦ 1 / (1 + (exp (g * s) - 1) * exp ((-a) * z))) _ z :=
    (hasDerivAt_const _ 1).fun_div ((((hasDerivAt_id' _).const_mul (-a)).exp.const_mul (exp (g * s) - 1)).const_add 1) hne
  rw [hder.deriv]
  grind

/-- For b = 0, the formula for the unconverted fraction gives 1 at depth z when the surface dose is zero. -/
theorem bleaching_profile_at_zero_dose (a g z : ℝ) (ha : 0 < a) (hg : 0 < g) (hz : 0 < z)
    (hne : 1 + (exp (g * 0) - 1) * exp ((-a) * z) ≠ 0) :
    1 / (1 + (exp (g * 0) - 1) * exp ((-a) * z)) = 1 := by
  norm_num

/-- For b = 0, the formula exp(g s) / (exp(g s) + exp(a z) − 1) for the ratio of the intensity at depth z to the surface intensity gives 1 at z = 0. -/
theorem bleaching_intensity_ratio_at_surface (a g s : ℝ) (ha : 0 < a) (hg : 0 < g) (hs : 0 < s)
    (hne : exp (g * s) + exp (a * 0) - 1 ≠ 0) :
    exp (g * s) / (exp (g * s) + exp (a * 0) - 1) = 1 := by
  norm_num

/-- For a = 0, the derivative of the given unconverted fraction ma with respect to surface dose, at fixed depth, is −g · exp(−b z) · ma. -/
theorem nonbleaching_profile_dose_deriv (b g s z ma : ℝ) (hb : 0 < b) (hg : 0 < g) (hs : 0 < s) (hz : 0 < z)
    (ema : ma = exp ((-g) * s * exp ((-b) * z))) :
    deriv (fun s ↦ exp ((-g) * s * exp ((-b) * z))) s = (-g) * exp ((-b) * z) * ma := by
  subst ema
  have hder : HasDerivAt (fun s ↦ exp ((-g) * s * exp ((-b) * z))) _ s :=
    (((hasDerivAt_id' _).const_mul (-g)).mul_const (exp ((-b) * z))).exp
  rw [hder.deriv]
  ring

/-- For a = 0, the derivative of the given unconverted fraction ma with respect to depth, at fixed surface dose, is −b · ma · ln ma. -/
theorem nonbleaching_profile_depth_deriv (b g s z ma : ℝ) (hb : 0 < b) (hg : 0 < g) (hs : 0 < s) (hz : 0 < z)
    (ema : ma = exp ((-g) * s * exp ((-b) * z))) :
    deriv (fun z ↦ exp ((-g) * s * exp ((-b) * z))) z = (-b) * ma * log ma := by
  subst ema
  have hder : HasDerivAt (fun z ↦ exp ((-g) * s * exp ((-b) * z))) _ z :=
    (((hasDerivAt_id' _).const_mul (-b)).exp.const_mul ((-g) * s)).exp
  rw [hder.deriv]
  simp
  ring

end DillEquationsForTheExposureOf
